import Mathlib

/-!
# Diffusion-controlled quenching with a transient term

An excited luminophore decays without quencher with the rate constant 1/tau. Quenchers of constant number density ns start uniformly spread outside the contact distance Rs, measured between the centres of luminophore and quencher. The pair diffuses with the relative diffusion coefficient Ds, without forces beyond contact, and every contact quenches at once.

At time t after excitation, k is the diffusive flux of quenchers into the contact sphere divided by ns, so that ns·k is the quenching probability per unit time. After a short pulse, the logarithm of the emission intensity contains one term linear in time and one proportional to √t. The linear term is −aa·t, and Aq = aa − 1/tau is the part of aa due to quenching.
-/

open Real

namespace DiffusionControlledQuenchingWithATransient

/-- The time derivative of 4π·Rs·Ds·t + 8·Rs²·√(π·Ds·t) at a time t > 0 is the rate coefficient k = 4π·Rs·Ds·(1 + Rs/√(π·Ds·t)). -/
theorem deriv_integrated_rate_coefficient_eq_rate_coefficient (Rs Ds t k : ℝ) (hRs : 0 < Rs) (hDs : 0 < Ds) (ht : 0 < t)
    (ek : k = 4 * π * Rs * Ds * (1 + Rs / √(π * Ds * t))) :
    deriv (fun t ↦ 4 * π * Rs * Ds * t + 8 * Rs ^ 2 * √(π * Ds * t)) t = k := by
  subst ek
  have hder : HasDerivAt (fun t ↦ 4 * π * Rs * Ds * t + 8 * Rs ^ 2 * √(π * Ds * t)) _ t :=
    ((hasDerivAt_id' _).const_mul (4 * π * Rs * Ds)).fun_add ((((hasDerivAt_id' _).const_mul (π * Ds)).sqrt (by positivity)).const_mul (8 * Rs ^ 2))
  rw [hder.deriv]
  ring

/-- If aa = 1/tau + 4π·Rs·Ds·ns, then dividing its quenching part Aq by 4π·ns·Rs gives the relative diffusion coefficient Ds. -/
theorem diffusion_coefficient_from_linear_decay_coefficient (Rs Ds ns tau aa Aq : ℝ) (hRs : 0 < Rs) (hDs : 0 < Ds) (hns : 0 < ns) (htau : 0 < tau)
    (eaa : aa = 1 / tau + 4 * π * Rs * Ds * ns) (eAq : Aq = aa - 1 / tau) :
    Aq / (4 * π * ns * Rs) = Ds := by
  subst eAq eaa
  field_simp
  ring

end DiffusionControlledQuenchingWithATransient
